import Mathlib

/-!
# Fraction of unknowns left after eliminating the odd harmonics from the Boltzmann equation

The stationary electron Boltzmann equation (one isotropic parabolic valley, linear scattering, no magnetic field) is expanded in all spherical harmonics up to an odd order Ls and discretised. There are Ls(Ls+1)/2 harmonics of even degree and (Ls+1)(Ls+2)/2 of odd degree. All even coefficients are stored at Na points and all odd coefficients at Nb points, a point being a grid position together with a total-energy level. The odd scattering block is diagonal with positive relaxation rates, so the odd unknowns can be eliminated, leaving only the even ones. The fraction that remains is the number of even unknowns divided by the total number; for Na = Nb it is Ls/(2(Ls+1)). These counts are taken as given. The theorems are algebraic identities for this fraction, with Ls, Na and Nb treated as positive real numbers.
-/

open Real

namespace FractionOfUnknownsLeftAfterEliminating

/-- The ratio of even unknowns to all unknowns, written with both counts doubled as Ls(Ls+1)Na / (Ls(Ls+1)Na + (Ls+1)(Ls+2)Nb), equals Ls / (Ls + (Ls+2)Nb/Na). -/
theorem remaining_fraction_of_unknowns_simplified (Ls Na Nb : ℝ) (hLs : 0 < Ls) (hNa : 0 < Na) (hNb : 0 < Nb) :
    Ls * (Ls + 1) * Na / (Ls * (Ls + 1) * Na + (Ls + 1) * (Ls + 2) * Nb) = Ls / (Ls + (Ls + 2) * Nb / Na) := by
  field_simp

/-- The fraction Ls/(2(Ls+1)), which remains when even and odd coefficients are stored at equally many points, equals 1/2 − 1/(2(Ls+1)). -/
theorem equal_points_fraction_eq_half_minus_correction (Ls : ℝ) (hLs : 0 < Ls) :
    Ls / (2 * (Ls + 1)) = 1 / 2 - 1 / (2 * (Ls + 1)) := by
  field_simp
  ring

end FractionOfUnknownsLeftAfterEliminating
